import Mathlib

/-!
# Spin-disorder resistivity of a paramagnetic rare-earth metal

Free, degenerate, unpolarised conduction electrons scatter from uncorrelated 4f spins S in a paramagnetic metal. The contact exchange with one ion at R is −GG δ(r − R) s·S, with s = σ/2 and spins in units of ħ. Each ion is in its Hund's-rule ground multiplet with equally populated states, and scattering is treated in the Born approximation.

Ls and Sp are the orbital and spin quantum numbers of an ion, with J = Ls + Sp. mm is the free-electron mass, hb the reduced Planck constant ħ, q the elementary charge and NN the number of magnetic ions per volume. xx is the de Gennes factor (g − 1)²J(J + 1), with g the Landé factor. EE is the electron energy, in the resistivity the Fermi energy; kk is the wave number and DD the density of states per volume and spin direction at EE. rate is the spin-disorder scattering rate 1/τ.
-/

open Real

namespace SpinDisorderResistivityOfAParamagnetic

/-- For J = Ls + Sp with both Ls and Sp positive, the Landé expression for g − 1, (J(J + 1) + Sp(Sp + 1) − Ls(Ls + 1)) / (2J(J + 1)), equals Sp/J. -/
theorem lande_g_sub_one_eq_spin_div_total (Ls Sp : ℝ) (hLs : 0 < Ls) (hSp : 0 < Sp) :
    ((Ls + Sp) * (Ls + Sp + 1) + Sp * (Sp + 1) - Ls * (Ls + 1)) / (2 * (Ls + Sp) * (Ls + Sp + 1)) = Sp / (Ls + Sp) := by
  field_simp
  ring

/-- The derivative with respect to energy of the free-electron state count per volume and spin direction, kk³/(6π²), is DD = mm kk/(2π² hb²). -/
theorem deriv_state_count_eq_density_of_states (mm hb EE kk DD : ℝ) (hmm : 0 < mm) (hhb : 0 < hb) (hEE : 0 < EE)
    (ekk : kk = √(2 * mm * EE) / hb) (eDD : DD = mm * kk / (2 * π ^ 2 * hb ^ 2)) :
    deriv (fun EE ↦ (√(2 * mm * EE)) ^ 3 / hb ^ 3 / (6 * π ^ 2)) EE = DD := by
  subst eDD ekk
  have hder : HasDerivAt (fun EE ↦ (√(2 * mm * EE)) ^ 3 / hb ^ 3 / (6 * π ^ 2)) _ EE :=
    (((((hasDerivAt_id' _).const_mul (2 * mm)).sqrt (by positivity)).fun_pow 3).div_const (hb ^ 3)).div_const (6 * π ^ 2)
  rw [hder.deriv]
  field_simp
  ring

/-- With the golden-rule rate (2π/hb) NN GG² (xx/4) DD and the electron density kk³/(3π²), the Drude resistivity equals 3π NN mm GG² xx / (8 hb q² EE). -/
theorem drude_resistivity_of_spin_disorder_rate (mm hb q NN GG EE xx kk DD rate : ℝ) (hmm : 0 < mm) (hhb : 0 < hb) (hq : 0 < q)
    (hNN : 0 < NN) (hGG : 0 < GG) (hEE : 0 < EE) (hxx : 0 < xx)
    (ekk : kk = √(2 * mm * EE) / hb) (eDD : DD = mm * kk / (2 * π ^ 2 * hb ^ 2))
    (erate : rate = 2 * π / hb * NN * GG ^ 2 * xx / 4 * DD) :
    mm * rate / (kk ^ 3 / (3 * π ^ 2) * q ^ 2) = 3 * π * NN * mm * GG ^ 2 * xx / (8 * hb * q ^ 2 * EE) := by
  subst erate eDD ekk
  field_simp
  rw [Real.sq_sqrt (by positivity)]
  ring

end SpinDisorderResistivityOfAParamagnetic
